import Mathlib

/-!
# Composition of a strained wurtzite film from two lattice constants: the zero-field function and its slope

A pseudomorphic wurtzite alloy film of composition y has measured lattice constants sam (a, in-plane) and scm (c, along the growth axis). Its stress-free, zero-field lattice constants and its stiffnesses are linear in y:

fa = a₀ = sA0 + sA1·y,
fc = c₀ = sC0 + sC1·y,
f13 = C₁₃ = sP0 + sP1·y,
f33 = C₃₃ = sQ0 + sQ1·y.

The composition, the measured lattice constants and the four intercepts and four slopes are taken positive. With fnu = ν = 2C₁₃/C₃₃, fF is F = (c − c₀)/c₀ + ν(a − a₀)/a₀. The normal stress vanishes at the free surface, so assuming zero electric field gives the composition equation F = 0. The polynomial fpoly is C₃₃(c − c₀)a₀ + 2C₁₃(a − a₀)c₀. Primes denote d/dy at fixed a and c.
-/

open Real

namespace CompositionOfAStrainedWurtziteFilm

/-- For positive composition, measured lattice constants, intercepts and slopes, the function F multiplied by C₃₃a₀c₀ equals the polynomial C₃₃(c − c₀)a₀ + 2C₁₃(a − a₀)c₀. -/
theorem composition_function_times_denominators_eq_polynomial (y sA0 sA1 sC0 sC1 sP0 sP1 sQ0 sQ1 sam scm f33 fa fc f13 fnu fF fpoly : ℝ) (hy : 0 < y)
    (hsA0 : 0 < sA0) (hsA1 : 0 < sA1) (hsC0 : 0 < sC0) (hsC1 : 0 < sC1) (hsP0 : 0 < sP0)
    (hsP1 : 0 < sP1) (hsQ0 : 0 < sQ0) (hsQ1 : 0 < sQ1) (hsam : 0 < sam) (hscm : 0 < scm)
    (ef33 : f33 = sQ0 + sQ1 * y) (efa : fa = sA0 + sA1 * y) (efc : fc = sC0 + sC1 * y)
    (ef13 : f13 = sP0 + sP1 * y) (efnu : fnu = 2 * f13 / f33)
    (efF : fF = (scm - fc) / fc + fnu * (sam - fa) / fa)
    (efpoly : fpoly = f33 * (scm - fc) * fa + 2 * f13 * (sam - fa) * fc) :
    fF * f33 * fa * fc = fpoly := by
  subst efpoly efF efnu ef13 efc efa ef33
  field_simp

/-- For positive composition, measured lattice constants, intercepts and slopes, the derivative of F with respect to composition at fixed a and c is F′ = −c·c₀′/c₀² − ν·a·a₀′/a₀² + ν′(a − a₀)/a₀, where ν′ = 2(C₁₃′C₃₃ − C₁₃C₃₃′)/C₃₃². -/
theorem derivative_of_composition_function (y sA0 sA1 sC0 sC1 sP0 sP1 sQ0 sQ1 sam scm f13 f33 fa fc fnu : ℝ) (hy : 0 < y)
    (hsA0 : 0 < sA0) (hsA1 : 0 < sA1) (hsC0 : 0 < sC0) (hsC1 : 0 < sC1) (hsP0 : 0 < sP0)
    (hsP1 : 0 < sP1) (hsQ0 : 0 < sQ0) (hsQ1 : 0 < sQ1) (hsam : 0 < sam) (hscm : 0 < scm)
    (ef13 : f13 = sP0 + sP1 * y) (ef33 : f33 = sQ0 + sQ1 * y) (efa : fa = sA0 + sA1 * y)
    (efc : fc = sC0 + sC1 * y) (efnu : fnu = 2 * f13 / f33) :
    deriv (fun y ↦ (scm - (sC0 + sC1 * y)) / (sC0 + sC1 * y) + 2 * (sP0 + sP1 * y) / (sQ0 + sQ1 * y) * (sam - (sA0 + sA1 * y)) / (sA0 + sA1 * y)) y = (-scm) * sC1 / fc ^ 2 - fnu * sam * sA1 / fa ^ 2 + 2 * (sP1 * f33 - f13 * sQ1) / f33 ^ 2 * (sam - fa) / fa := by
  subst efnu efc efa ef33 ef13
  have hder : HasDerivAt (fun y ↦ (scm - (sC0 + sC1 * y)) / (sC0 + sC1 * y) + 2 * (sP0 + sP1 * y) / (sQ0 + sQ1 * y) * (sam - (sA0 + sA1 * y)) / (sA0 + sA1 * y)) _ y :=
    (((((hasDerivAt_id' _).const_mul sC1).const_add sC0).const_sub scm).fun_div (((hasDerivAt_id' _).const_mul sC1).const_add sC0) (by positivity)).fun_add (((((((hasDerivAt_id' _).const_mul sP1).const_add sP0).const_mul 2).fun_div (((hasDerivAt_id' _).const_mul sQ1).const_add sQ0) (by positivity)).fun_mul ((((hasDerivAt_id' _).const_mul sA1).const_add sA0).const_sub sam)).fun_div (((hasDerivAt_id' _).const_mul sA1).const_add sA0) (by positivity))
  rw [hder.deriv]
  field_simp
  ring

end CompositionOfAStrainedWurtziteFilm
